import Mathlib

/-!
# Misfit-line pairs in a buried strained layer

A coherent Si0.65Ge0.35 layer of thickness hl lies under biaxial compression between a thick Si substrate and a thick Si cap. All layers are linearly elastic and isotropic, with equal shear modulus G and Poisson ratio nu. The layer relaxes by slipped strips that span it, each bounded by two opposite misfit lines, one at each interface.

f is the magnitude of the in-plane elastic strain of the coherent layer, b the length of the Burgers vector, and th its angle to the misfit line. cl is the cosine of its angle to the in-interface direction across the lines. rho is the number of strips per unit length in that direction; the mean strain magnitude along it is f − rho·b·cl.

Kl is the prefactor of the logarithm in one line's energy per length. L stands for the bracket ln(thickness/b) + 1 and is treated as a given positive number. hform is the layer thickness expressed through L, and x is a layer thickness divided by b.
-/

open Real

namespace MisfitLinePairsInABuried

/-- At rho = 0, the derivative of the areal energy of the mean elastic strains with respect to rho is −2·G·(1 + nu)·f·b·hl·cl/(1 − nu). -/
theorem deriv_areal_energy_at_zero_strip_density (G b f hl cl nu : ℝ) (hG : 0 < G) (hb : 0 < b) (hf : 0 < f) (hhl : 0 < hl) (hcl : 0 < cl)
    (hnu : 0 < nu) (hne : 1 - nu ≠ 0) :
    deriv (fun rho ↦ hl * G / (1 - nu) * ((f - rho * b * cl) ^ 2 + f ^ 2 + 2 * nu * f * (f - rho * b * cl))) 0 = (-2) * G * (1 + nu) * f * b * hl * cl / (1 - nu) := by
  have hder : HasDerivAt (fun rho ↦ hl * G / (1 - nu) * ((f - rho * b * cl) ^ 2 + f ^ 2 + 2 * nu * f * (f - rho * b * cl))) _ 0 :=
    (((((((hasDerivAt_id' _).mul_const b).mul_const cl).const_sub f).fun_pow 2).add_const (f ^ 2)).fun_add (((((hasDerivAt_id' _).mul_const b).mul_const cl).const_sub f).const_mul (2 * nu * f))).const_mul (hl * G / (1 - nu))
  rw [hder.deriv]
  ring

/-- For a given L, the misfit work per unit length of a pair in a layer of thickness hform equals the pair's energy per length, 2·Kl·L. -/
theorem misfit_work_eq_pair_energy_at_hform (G b f th L cl nu Kl hform : ℝ) (hG : 0 < G) (hb : 0 < b) (hf : 0 < f) (hth : 0 < th)
    (hL : 0 < L) (hcl : 0 < cl) (hnu : 0 < nu) (hne : 4 * π * (1 - nu) ≠ 0)
    (hne1 : 1 - nu ≠ 0) (eKl : Kl = G * b ^ 2 * (1 - nu * (cos th) ^ 2) / (4 * π * (1 - nu)))
    (ehform : hform = b * (1 - nu * (cos th) ^ 2) * L / (4 * π * f * (1 + nu) * cl)) :
    2 * G * (1 + nu) / (1 - nu) * f * b * hform * cl = 2 * Kl * L := by
  subst ehform eKl
  field_simp

/-- The derivative of x/(1 + ln x) with respect to the scaled thickness x, multiplied by (1 + ln x)², equals ln x for positive x with 1 + ln x ≠ 0. -/
theorem deriv_scaled_thickness_over_log_bracket (x : ℝ) (hx : 0 < x) (hne : 1 + log x ≠ 0) :
    deriv (fun x ↦ x / (1 + log x)) x * (1 + log x) ^ 2 = log x := by
  have hder : HasDerivAt (fun x ↦ x / (1 + log x)) _ x :=
    (hasDerivAt_id' _).fun_div (((hasDerivAt_id' _).log (by positivity)).const_add 1) hne
  rw [hder.deriv]
  field_simp
  ring

end MisfitLinePairsInABuried
